import Mathlib

/-!
# Binding potential of a wetting film and its capillary-wave correction

A liquid film of thickness ll separates a planar wall from vapour, with r⁻⁶ attractions. For a flat interface at saturation, the binding potential per area is W = a/ll² + b/ll³, with bb = b > 0. In the critical-wetting theorems a < 0 and aa = −a; in the others aa = a > 0. The variable dd is an offset added to the thickness.

The liquid–vapour tension is gg, the capillary-wave cutoff wavenumber is qq, and th = k_BT/(4π·gg) is a squared thermal length, with k_BT the thermal energy. For classical Gaussian capillary waves with small slopes and a width much less than ll, the correction to W for a > 0 and large ll is taken as given: ΔW ≈ (3·aa·th/ll⁴)·[1 + ln(gg·qq²·ll⁴/(6·aa))].
-/

open Real

namespace BindingPotentialOfAWettingFilm

/-- At the thickness l₀ = 3·bb/(2·aa), the terms bb/ll³ and aa/ll² have equal derivatives with respect to ll. Thus the critical-wetting potential W = −aa/ll² + bb/ll³ is stationary there. -/
theorem critical_wetting_potential_stationary (aa bb : ℝ) (haa : 0 < aa) (hbb : 0 < bb) :
    deriv (fun ll ↦ bb / ll ^ 3) (3 * bb / (2 * aa)) = deriv (fun ll ↦ aa / ll ^ 2) (3 * bb / (2 * aa)) := by
  have hder1 : HasDerivAt (fun ll ↦ bb / ll ^ 3) _ (3 * bb / (2 * aa)) :=
    (hasDerivAt_const _ bb).fun_div ((hasDerivAt_id' _).fun_pow 3) (by positivity)
  have hder2 : HasDerivAt (fun ll ↦ aa / ll ^ 2) _ (3 * bb / (2 * aa)) :=
    (hasDerivAt_const _ aa).fun_div ((hasDerivAt_id' _).fun_pow 2) (by positivity)
  rw [hder1.deriv, hder2.deriv]
  grind

/-- At the thickness l₀ = 3·bb/(2·aa), the critical-wetting potential −aa/l₀² + bb/l₀³ equals −aa/(3·l₀²). -/
theorem critical_wetting_potential_at_stationary_thickness (aa bb : ℝ) (haa : 0 < aa) (hbb : 0 < bb) :
    (-aa) / (3 * bb / (2 * aa)) ^ 2 + bb / (3 * bb / (2 * aa)) ^ 3 = (-aa) / (3 * (3 * bb / (2 * aa)) ^ 2) := by
  field_simp
  ring

/-- The derivative of aa/(ll + dd)² with respect to the thickness offset dd, at dd = 0, is −2·aa/ll³. -/
theorem thickness_offset_gives_inverse_cube_term (ll aa : ℝ) (hll : 0 < ll) (haa : 0 < aa) (hne : (ll + 0) ^ 2 ≠ 0) :
    deriv (fun dd ↦ aa / (ll + dd) ^ 2) 0 = (-2) * aa / ll ^ 3 := by
  have hder : HasDerivAt (fun dd ↦ aa / (ll + dd) ^ 2) _ 0 :=
    (hasDerivAt_const _ aa).fun_div (((hasDerivAt_id' _).const_add ll).fun_pow 2) (by positivity)
  rw [hder.deriv]
  field_simp
  ring

/-- For the large-thickness form of the capillary-wave correction, ll times the derivative of ll⁴·ΔW with respect to ll equals 12·aa·th. This coefficient of ln(ll)/ll⁴ in ΔW does not depend on the cutoff qq. -/
theorem capillary_correction_log_coefficient_independent_of_cutoff (ll aa gg th qq : ℝ) (hll : 0 < ll) (haa : 0 < aa) (hgg : 0 < gg) (hth : 0 < th)
    (hqq : 0 < qq) :
    ll * deriv (fun ll ↦ 3 * aa * th * (1 + log (gg * qq ^ 2 * ll ^ 4 / (6 * aa)))) ll = 12 * aa * th := by
  have hder : HasDerivAt (fun ll ↦ 3 * aa * th * (1 + log (gg * qq ^ 2 * ll ^ 4 / (6 * aa)))) _ ll :=
    ((((((hasDerivAt_id' _).fun_pow 4).const_mul (gg * qq ^ 2)).div_const (6 * aa)).log (by positivity)).const_add 1).const_mul (3 * aa * th)
  rw [hder.deriv]
  field_simp
  ring

end BindingPotentialOfAWettingFilm
